import Mathlib

/-!
# Thermal Hartree-exchange-correlation potential of a single interacting level

A spin-degenerate, unbroadened level with energy v (measured from the chemical potential) and electron repulsion W is in equilibrium at b=1/kT. With g=exp(−bW) and z=exp(−bv), its four states have weights 1, z, z, gz², partition function Z and mean occupation nz. For a prescribed occupation n, x=n−1 and r=√(x²+g(1−x²)); zp is the positive root in z of Q=g(1−x)z²−2xz−(1+x).

The non-interacting Kohn–Sham level with occupation n has energy vs, and zs=exp(−b·vs). The Hartree-exchange-correlation (Hxc) potential is vs−v=W+ln[(x+r)/(1+x)]/b. The static responses are chi=dn/dv and chis=dn/dvs, and fH=d(vs−v)/dn is the Hxc kernel.

The probabilities of the empty state, each singly occupied state and the doubly occupied state are p0, p and p2; p0min, pmin and p2min are their values minimising the free energy at fixed n. The closed forms of the potential, responses, kernel, root and minimising probabilities are taken as given.
-/

open Real

namespace ThermalHartreeExchangeCorrelationPotentialOf

/-- The mean occupation in the Gibbs state, minus one, equals (gz² − 1)/Z. -/
theorem gibbs_occupation_minus_one (b W z g Z nz : ℝ) (hb : 0 < b) (hW : 0 < W) (hz : 0 < z) (eg : g = exp ((-b) * W))
    (eZ : Z = 1 + 2 * z + g * z ^ 2) (enz : nz = (2 * z + 2 * g * z ^ 2) / Z) :
    nz - 1 = (g * z ^ 2 - 1) / Z := by
  subst enz eZ eg
  field_simp
  ring

/-- The difference between the Gibbs occupation nz and the prescribed occupation n, multiplied by the partition function, equals the quadratic Q. -/
theorem occupation_mismatch_times_partition_function_eq_quadratic (n b W z g x Q Z nz : ℝ) (hn : 0 < n) (hb : 0 < b) (hW : 0 < W) (hz : 0 < z)
    (eg : g = exp ((-b) * W)) (ex : x = n - 1)
    (eQ : Q = g * (1 - x) * z ^ 2 - 2 * x * z - (1 + x)) (eZ : Z = 1 + 2 * z + g * z ^ 2)
    (enz : nz = (2 * z + 2 * g * z ^ 2) / Z) :
    Z * (nz - n) = Q := by
  subst enz eZ eQ ex eg
  field_simp
  ring

/-- For zs = (1 + x)/(1 − x), the non-interacting occupation 2zs/(1 + zs) equals n. -/
theorem kohn_sham_weight_reproduces_occupation (n x zs : ℝ) (hn : 0 < n) (hne : 1 - x ≠ 0) (hne1 : 1 + zs ≠ 0) (ex : x = n - 1)
    (ezs : zs = (1 + x) / (1 - x)) :
    2 * zs / (1 + zs) = n := by
  subst ezs ex
  field_simp
  ring

/-- At fixed z, the derivative of the quadratic Q with respect to the occupation n is −Z. -/
theorem deriv_quadratic_wrt_occupation_eq_neg_partition_function (n b W z g Z : ℝ) (hn : 0 < n) (hb : 0 < b) (hW : 0 < W) (hz : 0 < z)
    (eg : g = exp ((-b) * W)) (eZ : Z = 1 + 2 * z + g * z ^ 2) :
    deriv (fun n ↦ exp ((-b) * W) * (1 - (n - 1)) * z ^ 2 - 2 * (n - 1) * z - (1 + (n - 1))) n = -Z := by
  subst eZ eg
  have hder : HasDerivAt (fun n ↦ exp ((-b) * W) * (1 - (n - 1)) * z ^ 2 - 2 * (n - 1) * z - (1 + (n - 1))) _ n :=
    ((((((hasDerivAt_id' _).sub_const 1).const_sub 1).const_mul (exp ((-b) * W))).mul_const (z ^ 2)).fun_sub ((((hasDerivAt_id' _).sub_const 1).const_mul 2).mul_const z)).fun_sub (((hasDerivAt_id' _).sub_const 1).const_add 1)
  rw [hder.deriv]
  ring

/-- For the responses chis = −b(1 − x²)/2 and chi = −b(1 − x²)r/(1 + r), the difference 1/chis − 1/chi equals the Hxc kernel (1 − g)/(br(1 + r)). -/
theorem inverse_response_difference_eq_hxc_kernel (n b W g x r chi chis fH : ℝ) (hn : 0 < n) (hb : 0 < b) (hW : 0 < W) (hne : 1 + r ≠ 0)
    (hne1 : b * r * (1 + r) ≠ 0) (hne2 : chis ≠ 0) (hne3 : chi ≠ 0) (eg : g = exp ((-b) * W))
    (ex : x = n - 1) (er : r = √(x ^ 2 + g * (1 - x ^ 2)))
    (echi : chi = (-b) * (1 - x ^ 2) * r / (1 + r)) (echis : chis = (-b) * (1 - x ^ 2) / 2)
    (efH : fH = (1 - g) / (b * r * (1 + r))) :
    1 / chis - 1 / chi = fH := by
  subst efH echis echi er ex eg
  grind

/-- The two expressions (1 − r)/(br(1 − x²)) and (1 − g)/(br(1 + r)) for the Hxc kernel are equal where their denominators are nonzero. -/
theorem hxc_kernel_two_forms_agree (n b W g x r fH : ℝ) (hn : 0 < n) (hb : 0 < b) (hW : 0 < W) (hne : b * r * (1 + r) ≠ 0)
    (hne1 : b * r * (1 - x ^ 2) ≠ 0) (eg : g = exp ((-b) * W)) (ex : x = n - 1)
    (er : r = √(x ^ 2 + g * (1 - x ^ 2))) (efH : fH = (1 - g) / (b * r * (1 + r))) :
    (1 - r) / (b * r * (1 - x ^ 2)) = fH := by
  subst efH er ex eg
  grind

/-- With p0 and p2 fixed by normalisation and the occupation, p0·p2 − gp², the expression that vanishes at the free-energy minimum, equals (1 − g)p² − p + (1 − x²)/4. -/
theorem stationarity_expression_as_polynomial_in_p (n p b W g x p0 p2 : ℝ) (hn : 0 < n) (hp : 0 < p) (hb : 0 < b) (hW : 0 < W)
    (eg : g = exp ((-b) * W)) (ex : x = n - 1) (ep0 : p0 = (1 - x) / 2 - p)
    (ep2 : p2 = (1 + x) / 2 - p) :
    p0 * p2 - g * p ^ 2 = (1 - g) * p ^ 2 - p + (1 - x ^ 2) / 4 := by
  subst ep2 ep0 ex eg
  ring

/-- At pmin = (1 − x²)/(2(1 + r)), the probability (1 − x)/2 − pmin of the empty state equals (1 − x)(r − x)/(2(1 + r)). -/
theorem empty_probability_at_pmin (n b W g x r p0min pmin : ℝ) (hn : 0 < n) (hb : 0 < b) (hW : 0 < W)
    (hne : 2 * (1 + r) ≠ 0) (eg : g = exp ((-b) * W)) (ex : x = n - 1)
    (er : r = √(x ^ 2 + g * (1 - x ^ 2)))
    (ep0min : p0min = (1 - x) * (r - x) / (2 * (1 + r)))
    (epmin : pmin = (1 - x ^ 2) / (2 * (1 + r))) :
    (1 - (n - 1)) / 2 - pmin = p0min := by
  subst epmin ep0min er ex eg
  field_simp
  ring

/-- At pmin = (1 − x²)/(2(1 + r)), the probability (1 + x)/2 − pmin of the doubly occupied state equals (1 + x)(r + x)/(2(1 + r)). -/
theorem double_occupation_probability_at_pmin (n b W g x r p2min pmin : ℝ) (hn : 0 < n) (hb : 0 < b) (hW : 0 < W)
    (hne : 2 * (1 + r) ≠ 0) (eg : g = exp ((-b) * W)) (ex : x = n - 1)
    (er : r = √(x ^ 2 + g * (1 - x ^ 2)))
    (ep2min : p2min = (1 + x) * (r + x) / (2 * (1 + r)))
    (epmin : pmin = (1 - x ^ 2) / (2 * (1 + r))) :
    (1 + (n - 1)) / 2 - pmin = p2min := by
  subst epmin ep2min er ex eg
  field_simp
  ring

/-- The ratio p2min/pmin equals g·zp, the ratio of the Gibbs weights of the doubly occupied state and one singly occupied state at zp = (x + r)/(g(1 − x)). -/
theorem double_to_single_probability_ratio_eq_gibbs_ratio (n b W g x r p2min pmin zp : ℝ) (hn : 0 < n) (hb : 0 < b) (hW : 0 < W)
    (hne : 2 * (1 + r) ≠ 0) (hne1 : g * (1 - x) ≠ 0) (hne2 : pmin ≠ 0)
    (eg : g = exp ((-b) * W)) (ex : x = n - 1) (er : r = √(x ^ 2 + g * (1 - x ^ 2)))
    (ep2min : p2min = (1 + x) * (r + x) / (2 * (1 + r)))
    (epmin : pmin = (1 - x ^ 2) / (2 * (1 + r))) (ezp : zp = (x + r) / (g * (1 - x))) :
    p2min / pmin = g * zp := by
  subst ezp epmin ep2min er ex eg
  grind

/-- The closed form of the Hxc potential, evaluated at n = 2, equals the repulsion W at every positive temperature. -/
theorem hxc_formula_at_full_occupation_eq_repulsion (b W : ℝ) (hb : 0 < b) (hW : 0 < W) :
    W + log ((2 - 1 + √((2 - 1) ^ 2 + exp ((-b) * W) * (1 - (2 - 1) ^ 2))) / (1 + (2 - 1))) / b = W := by
  norm_num

end ThermalHartreeExchangeCorrelationPotentialOf
